import Mathlib

/-!
# Interface conditions for an image charge at a silicon–oxide boundary

Silicon fills z < 0 and an oxide fills z > 0, with relative permittivities es and ei. Both are linear dielectrics, and the plane interface carries no free charge. A point charge q sits in the oxide at distance x from the interface; r is the distance from the normal through the charge.

The potentials are trial forms, written in units of q/(4πε₀). In the oxide, the potential is that of q and an image charge −q·(es − ei)/(es + ei) at z = −x, both divided by ei. In silicon, it is that of a single effective charge q·(1 + (es − ei)/(es + ei)) at z = x, divided by es.
-/

open Real

namespace InterfaceConditionsForAnImageCharge

/-- At z = 0, the trial potential in the oxide equals the trial potential in silicon at every distance r > 0 from the normal through the charge. -/
theorem image_potential_continuous_at_interface (x r ei es : ℝ) (hx : 0 < x) (hr : 0 < r) (hei : 0 < ei) (hes : 0 < es)
    (hne : √(r ^ 2 + (0 - x) ^ 2) ≠ 0) (hne1 : √(r ^ 2 + (0 + x) ^ 2) ≠ 0)
    (hne2 : es * √(r ^ 2 + (0 - x) ^ 2) ≠ 0) :
    (1 / √(r ^ 2 + (0 - x) ^ 2) - (es - ei) / (es + ei) / √(r ^ 2 + (0 + x) ^ 2)) / ei = (1 + (es - ei) / (es + ei)) / (es * √(r ^ 2 + (0 - x) ^ 2)) := by
  field_simp
  ring

/-- At z = 0, the relative permittivity times the z-derivative of the trial potential is the same for the oxide and for silicon, at every r > 0. This is the continuity of the normal displacement. -/
theorem image_normal_displacement_continuous_at_interface (x r ei es : ℝ) (hx : 0 < x) (hr : 0 < r) (hei : 0 < ei) (hes : 0 < es)
    (hne : √(r ^ 2 + (0 - x) ^ 2) ≠ 0) (hne1 : √(r ^ 2 + (0 + x) ^ 2) ≠ 0)
    (hne2 : es * √(r ^ 2 + (0 - x) ^ 2) ≠ 0) :
    ei * deriv (fun z ↦ (1 / √(r ^ 2 + (z - x) ^ 2) - (es - ei) / (es + ei) / √(r ^ 2 + (z + x) ^ 2)) / ei) 0 = es * deriv (fun z ↦ (1 + (es - ei) / (es + ei)) / (es * √(r ^ 2 + (z - x) ^ 2))) 0 := by
  have hder1 : HasDerivAt (fun z ↦ (1 / √(r ^ 2 + (z - x) ^ 2) - (es - ei) / (es + ei) / √(r ^ 2 + (z + x) ^ 2)) / ei) _ 0 :=
    (((hasDerivAt_const _ 1).fun_div (((((hasDerivAt_id' _).sub_const x).fun_pow 2).const_add (r ^ 2)).sqrt (by positivity)) (by positivity)).fun_sub ((hasDerivAt_const _ ((es - ei) / (es + ei))).fun_div (((((hasDerivAt_id' _).add_const x).fun_pow 2).const_add (r ^ 2)).sqrt (by positivity)) (by positivity))).div_const ei
  have hder2 : HasDerivAt (fun z ↦ (1 + (es - ei) / (es + ei)) / (es * √(r ^ 2 + (z - x) ^ 2))) _ 0 :=
    (hasDerivAt_const _ (1 + (es - ei) / (es + ei))).fun_div ((((((hasDerivAt_id' _).sub_const x).fun_pow 2).const_add (r ^ 2)).sqrt (by positivity)).const_mul es) (by positivity)
  rw [hder1.deriv, hder2.deriv]
  field_simp
  ring

end InterfaceConditionsForAnImageCharge
